import Mathlib

/-!
# Two derivative identities for the screened zero-frequency van der Waals attraction

Two uncharged dielectric half-spaces face each other across a gap h filled with an electrolyte that obeys the linearised Poisson–Boltzmann equation, with inverse Debye length κ. When the ratio of solid to liquid permittivity tends to zero, the zero-frequency van der Waals free energy per area is F(h) = −(k_BT/(16πh²)) Σ (1 + 2nκh) exp(−2nκh)/n³, summed over n ≥ 1. In the Derjaguin approximation, a sphere of radius R at distance D ≪ R from a flat surface has free energy 2πR times the integral of F(h) from D to ∞. These formulas are taken as given; the theorems are calculus steps on single terms of the series. In them, y is the dimensionless exponent 2nκh, K is κ, d is the local gap h, and m is the summation index n, allowed to be any positive real number.
-/

open Real

namespace TwoDerivativeIdentitiesForTheScreened

/-- For y > 0, the screening factor (1 + y) exp(−y) has the derivative −y exp(−y) with respect to y. -/
theorem deriv_screening_factor (y : ℝ) (hy : 0 < y) :
    deriv (fun y ↦ (1 + y) * exp (-y)) y = (-y) * exp (-y) := by
  have hder : HasDerivAt (fun y ↦ (1 + y) * exp (-y)) _ y :=
    ((hasDerivAt_id' _).const_add 1).fun_mul (hasDerivAt_id' _).fun_neg.exp
  rw [hder.deriv]
  ring

/-- For positive K, d and m, the gap-dependent factor (1 + 2mKd) exp(−2mKd)/d² of a term of the free energy series equals minus the derivative of exp(−2mKd)/d with respect to the gap d, at fixed K and m. -/
theorem free_energy_term_eq_neg_gap_derivative (K d m : ℝ) (hK : 0 < K) (hd : 0 < d) (hm : 0 < m) :
    -deriv (fun d ↦ exp ((-2) * m * K * d) / d) d = (1 + 2 * m * K * d) * exp ((-2) * m * K * d) / d ^ 2 := by
  have hder : HasDerivAt (fun d ↦ exp ((-2) * m * K * d) / d) _ d :=
    ((hasDerivAt_id' _).const_mul ((-2) * m * K)).exp.fun_div (hasDerivAt_id' _) (by positivity)
  rw [hder.deriv]
  ring

end TwoDerivativeIdentitiesForTheScreened
